import Mathlib

/-!
# Electromigration lifetime of a copper line with a mobile top interface

A copper line of width w and height hh carries a steady current. Its atoms migrate only in a top layer of thickness dd, which is part of hh, with diffusivity Di. A uniform force of magnitude f drives each of them along the line, in the direction of the coordinate x; th is Boltzmann's constant times the temperature. A void spanning the cross-section grows from zero length at the speed (dd/hh)·Di·f/th, and the line fails when the void reaches the length bet·w. The lifetime is tf for a given force f and tfI for a given total current cur. In the latter case the force is rho·cur/(w·hh), where rho is the resistivity times the magnitude of the effective charge of a migrating atom. The factor s rescales both w and hh.
-/

open Real

namespace ElectromigrationLifetimeOfACopperLine

/-- For an atomic density proportional to exp(f·x/th), the drift velocity that balances diffusion, which is Di times the density gradient divided by the density, equals f·Di/th. -/
theorem drift_velocity_balancing_diffusion_in_boltzmann_profile (x Di f th : ℝ) (hx : 0 < x) (hDi : 0 < Di) (hf : 0 < f) (hth : 0 < th) :
    Di * deriv (fun x ↦ exp (f * x / th)) x / exp (f * x / th) = f * Di / th := by
  have hder : HasDerivAt (fun x ↦ exp (f * x / th)) _ x :=
    (((hasDerivAt_id' _).const_mul f).div_const th).exp
  rw [hder.deriv]
  field_simp

/-- Multiplying the width and height of the line by s, with the force and the layer thickness fixed, multiplies the lifetime by s². -/
theorem lifetime_scales_as_square_of_size_at_fixed_force (w hh dd Di f th bet s tf : ℝ) (hw : 0 < w) (hhh : 0 < hh) (hdd : 0 < dd) (hDi : 0 < Di)
    (hf : 0 < f) (hth : 0 < th) (hbet : 0 < bet) (hs : 0 < s)
    (etf : tf = bet * w * hh * th / (dd * Di * f)) :
    bet * (s * w) * (s * hh) * th / (dd * Di * f) / tf = s ^ 2 := by
  subst etf
  field_simp

/-- Multiplying the width and height of the line by s, with the total current, the resistivity and the layer thickness fixed, multiplies the lifetime by s⁴. -/
theorem lifetime_scales_as_fourth_power_of_size_at_fixed_current (w hh dd Di th bet s rho cur tfI : ℝ) (hw : 0 < w) (hhh : 0 < hh) (hdd : 0 < dd)
    (hDi : 0 < Di) (hth : 0 < th) (hbet : 0 < bet) (hs : 0 < s) (hrho : 0 < rho)
    (hcur : 0 < cur) (etfI : tfI = bet * w * hh * th / (dd * Di * rho * cur / (w * hh))) :
    bet * (s * w) * (s * hh) * th / (dd * Di * rho * cur / (s * w * (s * hh))) / tfI = s ^ 4 := by
  subst etfI
  field_simp

end ElectromigrationLifetimeOfACopperLine
